import Mathlib

/-!
# Heating of an undercut silicon waveguide after a power step

A silicon core inside an oxide beam carries a metal heater, and tethers connect the beam to a frame at fixed temperature. Core, oxide and heater share one temperature, uniform along the heated length. All heater power goes into the beam and heater, and heat leaves them only through the tethers, which store none. At time zero, with the beam and heater at the frame temperature, a constant heater power Ps is switched on.

Ls is the heated length, Cs the heat capacity of beam and heater together per unit guide length, and Gs the thermal conductance of the tethers per unit guide length, all constant. ts is the time since switching on, and th is the temperature rise above the frame at time ts.
-/

open Real

namespace HeatingOfAnUndercutSiliconWaveguide

/-- The temperature rise Ps/(Gs·Ls)·(1 − exp(−Gs·ts/Cs)) satisfies the heat balance: the rate at which beam and heater store heat equals the heater power minus the loss through the tethers. -/
theorem step_response_satisfies_heat_balance (Cs Gs Ps Ls ts th : ℝ) (hCs : 0 < Cs) (hGs : 0 < Gs) (hPs : 0 < Ps) (hLs : 0 < Ls)
    (hts : 0 < ts) (eth : th = Ps / (Gs * Ls) * (1 - exp ((-Gs) * ts / Cs))) :
    Cs * Ls * deriv (fun ts ↦ Ps / (Gs * Ls) * (1 - exp ((-Gs) * ts / Cs))) ts = Ps - Gs * Ls * th := by
  subst eth
  have hder : HasDerivAt (fun ts ↦ Ps / (Gs * Ls) * (1 - exp ((-Gs) * ts / Cs))) _ ts :=
    ((((hasDerivAt_id' _).const_mul (-Gs)).div_const Cs).exp.const_sub 1).const_mul (Ps / (Gs * Ls))
  rw [hder.deriv]
  field_simp
  ring

/-- The same expression for the temperature rise is zero at the moment the heater is switched on. -/
theorem temperature_rise_zero_at_switch_on (Cs Gs Ps Ls : ℝ) (hCs : 0 < Cs) (hGs : 0 < Gs) (hPs : 0 < Ps) (hLs : 0 < Ls) :
    Ps / (Gs * Ls) * (1 - exp ((-Gs) * 0 / Cs)) = 0 := by
  norm_num

/-- With this temperature rise, the heater power minus the loss through the tethers equals the heater power times exp(−Gs·ts/Cs). -/
theorem heater_power_minus_tether_loss_eq_exponential (Cs Gs Ps Ls ts th : ℝ) (hCs : 0 < Cs) (hGs : 0 < Gs) (hPs : 0 < Ps) (hLs : 0 < Ls)
    (hts : 0 < ts) (eth : th = Ps / (Gs * Ls) * (1 - exp ((-Gs) * ts / Cs))) :
    Ps - Gs * Ls * th = Ps * exp ((-Gs) * ts / Cs) := by
  subst eth
  field_simp
  ring

end HeatingOfAnUndercutSiliconWaveguide
